import Mathlib

/-!
# Free energy of a SiGe nucleus on a dielectric and its dependence on adhesion

A SiGe nucleus forms from the gas on a flat, uniform dielectric, either nitride or oxide. Its surface energy is isotropic, and no energy is assigned to the contact line. The nucleus is a spherical cap of height (2 − w)·rad, compared with a free sphere.

gam is the free energy per area of the SiGe–gas surface, and g is the free energy released per volume of SiGe formed. rad is the radius of curvature of the cap and also the radius of the free sphere. w is the work of adhesion per area divided by gam, so replacing a unit area of free dielectric by interface costs gam·(1 − w). ff is the factor (1 + w)(2 − w)²/4. m is the mean of the w values on nitride and oxide, and d is the nitride value minus the oxide value.
-/

open Real

namespace FreeEnergyOfASigeNucleus

/-- A free sphere of radius 2·gam/g has the free energy 16π·gam³/(3g²), counting its surface cost minus the energy released by its volume. -/
theorem free_sphere_energy_at_critical_radius (gam g : ℝ) (hgam : 0 < gam) (hg : 0 < g) :
    4 * π * gam * (2 * gam / g) ^ 2 - 4 * π * g * (2 * gam / g) ^ 3 / 3 = 16 * π * gam ^ 3 / (3 * g ^ 2) := by
  field_simp
  ring

/-- The free energy of a cap with radius of curvature rad and height (2 − w)·rad is ff times that of a free sphere of radius rad. -/
theorem cap_energy_eq_factor_mul_sphere_energy (rad gam g w ff : ℝ) (hrad : 0 < rad) (hgam : 0 < gam) (hg : 0 < g) (hw : 0 < w)
    (eff : ff = (1 + w) * (2 - w) ^ 2 / 4) :
    π * gam * rad ^ 2 * (2 * (2 - w) + (1 - w) * (2 - w) * (2 - (2 - w))) - g * (π * rad ^ 3 * (2 - w) ^ 2 * (3 - (2 - w)) / 3) = ff * (4 * π * gam * rad ^ 2 - 4 * π * g * rad ^ 3 / 3) := by
  subst eff
  ring

/-- The factor (1 + w)(2 − w)²/4 on the oxide, where w = m − d/2, minus the same factor on the nitride, where w = m + d/2, equals 3m(2 − m)d/4 − d³/16. -/
theorem factor_difference_from_mean_and_adhesion_gap (m d : ℝ) (hm : 0 < m) (hd : 0 < d) :
    (1 + (m - d / 2)) * (2 - (m - d / 2)) ^ 2 / 4 - (1 + (m + d / 2)) * (2 - (m + d / 2)) ^ 2 / 4 = 3 * m * (2 - m) * d / 4 - d ^ 3 / 16 := by
  ring

end FreeEnergyOfASigeNucleus
